import Mathlib

/-!
# Vector potential and magnetic force in a planar multipole cusp field

Magnet rows of alternating polarity run along z on a plane wall, with spacing L between neighbouring rows. The coordinate x runs across the rows, with a cusp at x = 0, and y is the distance from the wall; both are taken as positive. The static magnetic field has the components Bx and By and the strength b at the wall. It is described by the z component of the vector potential, A_z = (b L/π) sin(πx/L) exp(−πy/L), which is written out in the theorems. An electron moves in this field without an electric field or collisions, and vx and vy are the x and y components of its velocity.
-/

open Real

namespace VectorPotentialAndMagneticForceIn

/-- The partial derivative of A_z with respect to y is the field component Bx = −b sin(πx/L) exp(−πy/L). -/
theorem deriv_vector_potential_y_eq_field_x (x y b L Bx : ℝ) (hx : 0 < x) (hy : 0 < y) (hb : 0 < b) (hL : 0 < L)
    (eBx : Bx = (-b) * sin (π * x / L) * exp ((-π) * y / L)) :
    deriv (fun y ↦ b * L / π * sin (π * x / L) * exp ((-π) * y / L)) y = Bx := by
  subst eBx
  have hder : HasDerivAt (fun y ↦ b * L / π * sin (π * x / L) * exp ((-π) * y / L)) _ y :=
    (((hasDerivAt_id' _).const_mul (-π)).div_const L).exp.const_mul (b * L / π * sin (π * x / L))
  rw [hder.deriv]
  field_simp

/-- The negative partial derivative of A_z with respect to x is the field component By = −b cos(πx/L) exp(−πy/L). -/
theorem neg_deriv_vector_potential_x_eq_field_y (x y b L By : ℝ) (hx : 0 < x) (hy : 0 < y) (hb : 0 < b) (hL : 0 < L)
    (eBy : By = (-b) * cos (π * x / L) * exp ((-π) * y / L)) :
    -deriv (fun x ↦ b * L / π * sin (π * x / L) * exp ((-π) * y / L)) x = By := by
  subst eBy
  have hder : HasDerivAt (fun x ↦ b * L / π * sin (π * x / L) * exp ((-π) * y / L)) _ x :=
    ((((hasDerivAt_id' _).const_mul π).div_const L).sin.const_mul (b * L / π)).mul_const (exp ((-π) * y / L))
  rw [hder.deriv]
  field_simp

/-- The z component of the magnetic force on the electron, divided by the elementary charge, is −(vx By − vy Bx). It equals vx ∂A_z/∂x + vy ∂A_z/∂y, the rate at which A_z changes along the electron's motion. -/
theorem magnetic_force_z_per_charge_eq_vector_potential_rate (x y b L vx vy Bx By : ℝ) (hx : 0 < x) (hy : 0 < y) (hb : 0 < b) (hL : 0 < L)
    (eBx : Bx = (-b) * sin (π * x / L) * exp ((-π) * y / L))
    (eBy : By = (-b) * cos (π * x / L) * exp ((-π) * y / L)) :
    -(vx * By - vy * Bx) = vx * deriv (fun x ↦ b * L / π * sin (π * x / L) * exp ((-π) * y / L)) x + vy * deriv (fun y ↦ b * L / π * sin (π * x / L) * exp ((-π) * y / L)) y := by
  subst eBy eBx
  have hder1 : HasDerivAt (fun x ↦ b * L / π * sin (π * x / L) * exp ((-π) * y / L)) _ x :=
    ((((hasDerivAt_id' _).const_mul π).div_const L).sin.const_mul (b * L / π)).mul_const (exp ((-π) * y / L))
  have hder2 : HasDerivAt (fun y ↦ b * L / π * sin (π * x / L) * exp ((-π) * y / L)) _ y :=
    (((hasDerivAt_id' _).const_mul (-π)).div_const L).exp.const_mul (b * L / π * sin (π * x / L))
  rw [hder1.deriv, hder2.deriv]
  field_simp
  ring

end VectorPotentialAndMagneticForceIn
